import Mathlib

/-!
# Melt film on a conical silicon melting front

A silicon feed rod of radius Rs moves down and melts at a resting conical front with its apex downward. The melt hangs on the front as a thin, steady, axisymmetric film and drains inward down the slope. It is Newtonian with constant density and kinematic viscosity kn; inertia and shear at the free surface are neglected.

At a distance n1 from the solid, measured normal to the front, the melt speed down the slope is Uw + G·(H·n1 − n1²/2)/kn. Here H is the local film thickness, Uw the component of the solid's velocity down the slope, and G the force per unit mass down the slope from gravity and the hydrostatic pressure gradient.

The distance from the axis is rs. If the flux is taken from gravity along the slope alone, the mass balance makes H³ proportional to (Rs² − rs²)/rs.
-/

open Real

namespace MeltFilmOnAConicalSilicon

/-- At the solid surface, the velocity profile gives the melt the speed Uw of the solid along the slope. -/
theorem melt_speed_at_solid_eq_solid_speed (H G Uw kn : ℝ) (hH : 0 < H) (hG : 0 < G) (hUw : 0 < Uw) (hkn : 0 < kn) :
    Uw + G * (H * 0 - 0 ^ 2 / 2) / kn = Uw := by
  ring

/-- The derivative of the velocity profile with respect to the distance n1 from the solid is zero at the free surface, n1 = H. -/
theorem velocity_gradient_at_free_surface_eq_zero (H G Uw kn : ℝ) (hH : 0 < H) (hG : 0 < G) (hUw : 0 < Uw) (hkn : 0 < kn) :
    deriv (fun n1 ↦ Uw + G * (H * n1 - n1 ^ 2 / 2) / kn) H = 0 := by
  have hder : HasDerivAt (fun n1 ↦ Uw + G * (H * n1 - n1 ^ 2 / 2) / kn) _ H :=
    (((((hasDerivAt_id' _).const_mul H).fun_sub (((hasDerivAt_id' _).fun_pow 2).div_const 2)).const_mul G).div_const kn).const_add Uw
  rw [hder.deriv]
  ring

/-- The radial factor (Rs² − rs²)/rs of the cubed film thickness has the derivative −(Rs² + rs²)/rs² with respect to the distance rs from the axis. -/
theorem deriv_radial_factor_of_thickness_cubed (Rs rs : ℝ) (hRs : 0 < Rs) (hrs : 0 < rs) :
    deriv (fun rs ↦ (Rs ^ 2 - rs ^ 2) / rs) rs = (-(Rs ^ 2 + rs ^ 2)) / rs ^ 2 := by
  have hder : HasDerivAt (fun rs ↦ (Rs ^ 2 - rs ^ 2) / rs) _ rs :=
    (((hasDerivAt_id' _).fun_pow 2).const_sub (Rs ^ 2)).fun_div (hasDerivAt_id' _) (by positivity)
  rw [hder.deriv]
  ring

end MeltFilmOnAConicalSilicon
